import Mathlib

/-!
# Error sensitivities in differential Hall profiling

A thin layer is removed from a film conducting by holes, and the profiles below the cut stay unchanged. The sheet conductance is Ga before and Gb after the removal, and the sheet Hall coefficient, taken to first order in the magnetic field, is Ra before and Rb after. The product R·G² is the depth integral of conductivity times Hall mobility, so its decrease, Ra·Ga² − Rb·Gb², belongs to the removed layer. The apparent Hall mobility of this layer is muS = (Ra·Ga² − Rb·Gb²)/(Ga − Gb). The quantity pS = (Ga − Gb)²/(Ra·Ga² − Rb·Gb²) is its apparent hole density times the elementary charge and the layer thickness, thus an apparent hole charge per area. The relative sensitivity of a quantity f to a reading x is (x/f)·∂f/∂x, with the other readings held fixed.
-/

open Real

namespace ErrorSensitivitiesInDifferentialHallProfiling

/-- The relative sensitivity of the apparent Hall mobility to the sheet Hall coefficient before removal is Ra·Ga² divided by the decrease of R·G². -/
theorem mobility_sensitivity_to_initial_hall_coefficient (Ga Gb Ra Rb muS : ℝ) (hGa : 0 < Ga) (hGb : 0 < Gb) (hRa : 0 < Ra) (hRb : 0 < Rb)
    (hne : Ga - Gb ≠ 0) (hne1 : muS ≠ 0) (hne2 : Ra * Ga ^ 2 - Rb * Gb ^ 2 ≠ 0)
    (emuS : muS = (Ra * Ga ^ 2 - Rb * Gb ^ 2) / (Ga - Gb)) :
    Ra * deriv (fun Ra ↦ (Ra * Ga ^ 2 - Rb * Gb ^ 2) / (Ga - Gb)) Ra / muS = Ra * Ga ^ 2 / (Ra * Ga ^ 2 - Rb * Gb ^ 2) := by
  subst emuS
  have hder : HasDerivAt (fun Ra ↦ (Ra * Ga ^ 2 - Rb * Gb ^ 2) / (Ga - Gb)) _ Ra :=
    (((hasDerivAt_id' _).mul_const (Ga ^ 2)).sub_const (Rb * Gb ^ 2)).div_const (Ga - Gb)
  rw [hder.deriv]
  field_simp

/-- The relative sensitivity of the apparent hole charge per area to the sheet Hall coefficient after removal is Rb·Gb² divided by the decrease of R·G². -/
theorem hole_charge_sensitivity_to_final_hall_coefficient (Ga Gb Ra Rb pS : ℝ) (hGa : 0 < Ga) (hGb : 0 < Gb) (hRa : 0 < Ra) (hRb : 0 < Rb)
    (hne : Ra * Ga ^ 2 - Rb * Gb ^ 2 ≠ 0) (hne1 : pS ≠ 0)
    (epS : pS = (Ga - Gb) ^ 2 / (Ra * Ga ^ 2 - Rb * Gb ^ 2)) :
    Rb * deriv (fun Rb ↦ (Ga - Gb) ^ 2 / (Ra * Ga ^ 2 - Rb * Gb ^ 2)) Rb / pS = Rb * Gb ^ 2 / (Ra * Ga ^ 2 - Rb * Gb ^ 2) := by
  subst epS
  have hder : HasDerivAt (fun Rb ↦ (Ga - Gb) ^ 2 / (Ra * Ga ^ 2 - Rb * Gb ^ 2)) _ Rb :=
    (hasDerivAt_const _ ((Ga - Gb) ^ 2)).fun_div (((hasDerivAt_id' _).mul_const (Gb ^ 2)).const_sub (Ra * Ga ^ 2)) hne
  rw [hder.deriv]
  grind

/-- The relative sensitivities of the apparent Hall mobility to the sheet conductances before and after removal add up to 1. -/
theorem mobility_conductance_sensitivities_sum_to_one (Ga Gb Ra Rb muS : ℝ) (hGa : 0 < Ga) (hGb : 0 < Gb) (hRa : 0 < Ra) (hRb : 0 < Rb)
    (hne : Ga - Gb ≠ 0) (hne1 : muS ≠ 0)
    (emuS : muS = (Ra * Ga ^ 2 - Rb * Gb ^ 2) / (Ga - Gb)) :
    Ga * deriv (fun Ga ↦ (Ra * Ga ^ 2 - Rb * Gb ^ 2) / (Ga - Gb)) Ga / muS + Gb * deriv (fun Gb ↦ (Ra * Ga ^ 2 - Rb * Gb ^ 2) / (Ga - Gb)) Gb / muS = 1 := by
  subst emuS
  have hder1 : HasDerivAt (fun Ga ↦ (Ra * Ga ^ 2 - Rb * Gb ^ 2) / (Ga - Gb)) _ Ga :=
    ((((hasDerivAt_id' _).fun_pow 2).const_mul Ra).sub_const (Rb * Gb ^ 2)).fun_div ((hasDerivAt_id' _).sub_const Gb) hne
  have hder2 : HasDerivAt (fun Gb ↦ (Ra * Ga ^ 2 - Rb * Gb ^ 2) / (Ga - Gb)) _ Gb :=
    ((((hasDerivAt_id' _).fun_pow 2).const_mul Rb).const_sub (Ra * Ga ^ 2)).fun_div ((hasDerivAt_id' _).const_sub Ga) hne
  rw [hder1.deriv, hder2.deriv]
  grind

/-- The relative sensitivities of the apparent hole charge per area to the sheet conductances before and after removal add up to zero. -/
theorem hole_charge_conductance_sensitivities_cancel (Ga Gb Ra Rb pS : ℝ) (hGa : 0 < Ga) (hGb : 0 < Gb) (hRa : 0 < Ra) (hRb : 0 < Rb)
    (hne : Ra * Ga ^ 2 - Rb * Gb ^ 2 ≠ 0) (hne1 : pS ≠ 0)
    (epS : pS = (Ga - Gb) ^ 2 / (Ra * Ga ^ 2 - Rb * Gb ^ 2)) :
    Ga * deriv (fun Ga ↦ (Ga - Gb) ^ 2 / (Ra * Ga ^ 2 - Rb * Gb ^ 2)) Ga / pS + Gb * deriv (fun Gb ↦ (Ga - Gb) ^ 2 / (Ra * Ga ^ 2 - Rb * Gb ^ 2)) Gb / pS = 0 := by
  subst epS
  have hder1 : HasDerivAt (fun Ga ↦ (Ga - Gb) ^ 2 / (Ra * Ga ^ 2 - Rb * Gb ^ 2)) _ Ga :=
    (((hasDerivAt_id' _).sub_const Gb).fun_pow 2).fun_div ((((hasDerivAt_id' _).fun_pow 2).const_mul Ra).sub_const (Rb * Gb ^ 2)) hne
  have hder2 : HasDerivAt (fun Gb ↦ (Ga - Gb) ^ 2 / (Ra * Ga ^ 2 - Rb * Gb ^ 2)) _ Gb :=
    (((hasDerivAt_id' _).const_sub Ga).fun_pow 2).fun_div ((((hasDerivAt_id' _).fun_pow 2).const_mul Rb).const_sub (Ra * Ga ^ 2)) hne
  rw [hder1.deriv, hder2.deriv]
  ring

end ErrorSensitivitiesInDifferentialHallProfiling
